import Mathlib

/-!
# Eigenfrequencies and cyclotron-frequency estimates in a tilted, elliptical Penning trap

A classical ion (charge qs, mass Ms) moves in a Penning trap with uniform magnetic field Bs at polar angle th and azimuth ph. Its free cyclotron frequency is nc = qs·Bs/(2π·Ms). The electrostatic energy is ½Ms(2π)²r·Kr, with position r, K = diag(kx, ky, kz), well-strength frequency n0 and ellipticity ep. The squared eigenfrequencies are the roots of the characteristic cubic

P(λ) = λ³−nc²λ²+[fs·nc²·n0²−(1−dsy)·n0⁴]λ−dsy·n0⁶,

where dsy = (1−ep²)/4 and fs = 1−½(3+ep·cos(2ph))·sin²(th). Further, ets = n0²/nc² and asy = fs−ets·(1−dsy). The dimensionless x, y, z are λ divided by nc², n0², ets·n0², respectively. The modified cyclotron, axial and magnetron frequencies pp, pz, pm obey the Brown–Gabrielse relation nc² = pp²+pz²+pm², taken as given. The ion's bound electron has g factor gs, mass ms and charge −es. Dl is an error in nc. The theorems assume positive ep, th, ph and Dl.
-/

open Real

namespace EigenfrequenciesAndCyclotronFrequencyEstimatesIn

/-- For the principal values kx = −n0²(1+ep)/2, ky = −n0²(1−ep)/2 and kz = n0² of the trap matrix K, the sum of the pairwise products is −(1−dsy)·n0⁴. -/
theorem trap_matrix_pair_product_sum (n0 ep dsy kx ky kz : ℝ) (hn0 : 0 < n0) (hep : 0 < ep) (edsy : dsy = (1 - ep ^ 2) / 4)
    (ekx : kx = (-n0 ^ 2) * (1 + ep) / 2) (eky : ky = (-n0 ^ 2) * (1 - ep) / 2)
    (ekz : kz = n0 ^ 2) :
    kx * ky + ky * kz + kz * kx = (-(1 - dsy)) * n0 ^ 4 := by
  subst ekz eky ekx edsy
  ring

/-- The determinant kx·ky·kz of the trap matrix K equals dsy·n0⁶. -/
theorem trap_matrix_determinant (n0 ep dsy kx ky kz : ℝ) (hn0 : 0 < n0) (hep : 0 < ep) (edsy : dsy = (1 - ep ^ 2) / 4)
    (ekx : kx = (-n0 ^ 2) * (1 + ep) / 2) (eky : ky = (-n0 ^ 2) * (1 - ep) / 2)
    (ekz : kz = n0 ^ 2) :
    kx * ky * kz = dsy * n0 ^ 6 := by
  subst ekz eky ekx edsy
  ring

/-- The characteristic cubic at λ = nc²·x, divided by nc⁶, equals x³ − x² + ets·asy·x − ets³·dsy. -/
theorem characteristic_cubic_in_cyclotron_scaling (x nc n0 ep th ph dsy ets fs asy : ℝ) (hx : 0 < x) (hnc : 0 < nc) (hn0 : 0 < n0)
    (hep : 0 < ep) (hth : 0 < th) (hph : 0 < ph) (edsy : dsy = (1 - ep ^ 2) / 4)
    (eets : ets = n0 ^ 2 / nc ^ 2)
    (efs : fs = 1 - (3 + ep * cos (2 * ph)) * (sin th) ^ 2 / 2)
    (easy : asy = fs - ets * (1 - dsy)) :
    ((nc ^ 2 * x) ^ 3 - nc ^ 2 * (nc ^ 2 * x) ^ 2 + ((1 - (3 + ep * cos (2 * ph)) * (sin th) ^ 2 / 2) * nc ^ 2 * n0 ^ 2 - (1 - (1 - ep ^ 2) / 4) * n0 ^ 4) * (nc ^ 2 * x) - (1 - ep ^ 2) / 4 * n0 ^ 6) / nc ^ 6 = x ^ 3 - x ^ 2 + ets * asy * x - ets ^ 3 * dsy := by
  subst easy efs eets edsy
  field_simp

/-- The characteristic cubic at λ = n0²·y, divided by nc²·n0⁴, equals ets·y³ − y² + asy·y − ets·dsy. -/
theorem characteristic_cubic_in_axial_scaling (y nc n0 ep th ph dsy ets fs asy : ℝ) (hy : 0 < y) (hnc : 0 < nc) (hn0 : 0 < n0)
    (hep : 0 < ep) (hth : 0 < th) (hph : 0 < ph) (edsy : dsy = (1 - ep ^ 2) / 4)
    (eets : ets = n0 ^ 2 / nc ^ 2)
    (efs : fs = 1 - (3 + ep * cos (2 * ph)) * (sin th) ^ 2 / 2)
    (easy : asy = fs - ets * (1 - dsy)) :
    ((n0 ^ 2 * y) ^ 3 - nc ^ 2 * (n0 ^ 2 * y) ^ 2 + ((1 - (3 + ep * cos (2 * ph)) * (sin th) ^ 2 / 2) * nc ^ 2 * n0 ^ 2 - (1 - (1 - ep ^ 2) / 4) * n0 ^ 4) * (n0 ^ 2 * y) - (1 - ep ^ 2) / 4 * n0 ^ 6) / (nc ^ 2 * n0 ^ 4) = ets * y ^ 3 - y ^ 2 + asy * y - ets * dsy := by
  subst easy efs eets edsy
  field_simp

/-- The characteristic cubic at λ = ets·n0²·z, divided by n0⁶, equals ets³·z³ − ets·z² + asy·z − dsy. -/
theorem characteristic_cubic_in_magnetron_scaling (z nc n0 ep th ph dsy ets fs asy : ℝ) (hz : 0 < z) (hnc : 0 < nc) (hn0 : 0 < n0)
    (hep : 0 < ep) (hth : 0 < th) (hph : 0 < ph) (edsy : dsy = (1 - ep ^ 2) / 4)
    (eets : ets = n0 ^ 2 / nc ^ 2)
    (efs : fs = 1 - (3 + ep * cos (2 * ph)) * (sin th) ^ 2 / 2)
    (easy : asy = fs - ets * (1 - dsy)) :
    ((ets * n0 ^ 2 * z) ^ 3 - nc ^ 2 * (ets * n0 ^ 2 * z) ^ 2 + ((1 - (3 + ep * cos (2 * ph)) * (sin th) ^ 2 / 2) * nc ^ 2 * n0 ^ 2 - (1 - (1 - ep ^ 2) / 4) * n0 ^ 4) * (ets * n0 ^ 2 * z) - (1 - ep ^ 2) / 4 * n0 ^ 6) / n0 ^ 6 = ets ^ 3 * z ^ 3 - ets * z ^ 2 + asy * z - dsy := by
  subst easy efs eets edsy
  field_simp

/-- The square of the estimate pp + pm of the free cyclotron frequency, minus pp² + pz² + pm², equals 2·pp·(pm − w), where w = pz²/(2·pp). -/
theorem sum_estimate_error_in_squared_frequency (pp pz pm : ℝ) (hpp : 0 < pp) (hpz : 0 < pz) (hpm : 0 < pm) :
    (pp + pm) ^ 2 - (pp ^ 2 + pz ^ 2 + pm ^ 2) = 2 * pp * (pm - pz ^ 2 / (2 * pp)) := by
  field_simp
  ring

/-- With w = pz²/(2·pp), the square of the estimate pp + w of the free cyclotron frequency, minus pp² + pz² + pm², equals w² − pm². -/
theorem axial_corrected_estimate_error_in_squared_frequency (pp pz pm : ℝ) (hpp : 0 < pp) (hpz : 0 < pz) (hpm : 0 < pm) :
    (pp + pz ^ 2 / (2 * pp)) ^ 2 - (pp ^ 2 + pz ^ 2 + pm ^ 2) = (pz ^ 2 / (2 * pp)) ^ 2 - pm ^ 2 := by
  field_simp
  ring

/-- For y > 0, the cubic in the axial scaling, ets·y³ − y² + asy·y − ets·dsy, equals y·[(1−y)(1 − ets·(1 + y + dsy/y)) − (1−fs)]. -/
theorem axial_cubic_rearranged (y nc n0 ep th ph dsy ets fs asy : ℝ) (hy : 0 < y) (hnc : 0 < nc) (hn0 : 0 < n0)
    (hep : 0 < ep) (hth : 0 < th) (hph : 0 < ph) (edsy : dsy = (1 - ep ^ 2) / 4)
    (eets : ets = n0 ^ 2 / nc ^ 2)
    (efs : fs = 1 - (3 + ep * cos (2 * ph)) * (sin th) ^ 2 / 2)
    (easy : asy = fs - ets * (1 - dsy)) :
    y * ((1 - y) * (1 - ets * (1 + y + dsy / y)) - (1 - fs)) = ets * y ^ 3 - y ^ 2 + asy * y - ets * dsy := by
  subst easy efs eets edsy
  field_simp
  ring

/-- Twice the ratio of the electron's spin precession frequency gs·es·Bs/(4π·ms) to the ion's free cyclotron frequency, multiplied by the charge ratio qs/es and the mass ratio ms/Ms, equals the g factor gs. -/
theorem g_factor_from_frequency_ratio (gs es Bs ms Ms qs : ℝ) (hgs : 0 < gs) (hes : 0 < es) (hBs : 0 < Bs) (hms : 0 < ms)
    (hMs : 0 < Ms) (hqs : 0 < qs) :
    2 * (gs * es * Bs / (4 * π * ms)) / (qs * Bs / (2 * π * Ms)) * (qs / es) * (ms / Ms) = gs := by
  field_simp
  ring

/-- Replacing nc by nc + Dl, with Dl > 0, changes 1/nc, the factor through which the cyclotron frequency enters the inferred g factor, by the relative amount −Dl/(nc + Dl). -/
theorem relative_error_of_inverse_cyclotron_frequency (nc Dl : ℝ) (hnc : 0 < nc) (hDl : 0 < Dl) :
    1 / (nc + Dl) / (1 / nc) - 1 = (-Dl) / (nc + Dl) := by
  field_simp
  ring

end EigenfrequenciesAndCyclotronFrequencyEstimatesIn
